import Mathlib

/-!
# Mott scattering of a Dirac particle by a point nucleus in first Born approximation

An unpolarised beam of Dirac particles scatters through an angle θ from a fixed, spinless, unscreened point nucleus of charge Ze, in first Born approximation, with the final spin unrecorded. Units are ħ = c = 1. The symbol pp is the momentum, mm the mass, En = √(mm² + pp²) the total energy, w = Zα the charge number times the fine-structure constant, s = sin(θ/2), and q = 2·pp·s the momentum transfer. The speed is β = pp/En.

The following are taken as given: the golden rule; the magnitude 4π·w/q² of the Coulomb potential's Fourier integral; the density of final states pp²/[(dEn/dpp)(2π)³] per unit solid angle and volume; the incident flux pp/En per unit density; the spin factor 1 − β²s²; and the solid angle element dΩ = (π/pp²) d(q²). The theorems are calculus and algebra steps that combine these into cross sections.
-/

open Real

namespace MottScatteringOfADiracParticle

/-- The golden-rule product of 2π, the squared Coulomb Fourier integral and the density of final states, divided by the incident flux, equals [w·En/(2·pp²·s²)]². This is dσ/dΩ without the spin factor. -/
theorem golden_rule_prefactor_of_mott_cross_section (pp mm w s En : ℝ) (hpp : 0 < pp) (hmm : 0 < mm) (hw : 0 < w) (hs : 0 < s)
    (hne : deriv (fun pp ↦ √(mm ^ 2 + pp ^ 2)) pp ≠ 0) (eEn : En = √(mm ^ 2 + pp ^ 2)) :
    2 * π * (4 * π * w / (4 * pp ^ 2 * s ^ 2)) ^ 2 * (pp ^ 2 / deriv (fun pp ↦ √(mm ^ 2 + pp ^ 2)) pp / (2 * π) ^ 3) / (pp / En) = (w * En / (2 * pp ^ 2 * s ^ 2)) ^ 2 := by
  subst eEn
  have hder : HasDerivAt (fun pp ↦ √(mm ^ 2 + pp ^ 2)) _ pp :=
    (((hasDerivAt_id' _).fun_pow 2).const_add (mm ^ 2)).sqrt (by positivity)
  rw [hder.deriv]
  field_simp
  ring

/-- The cross section dσ/dΩ = [w·En/(2·pp²·s²)]²·(1 − β²s²) equals [w/(2·pp·s²)]²·(1 − s² + mm²/pp²), where 1 − s² is cos²(θ/2). -/
theorem mott_cross_section_in_terms_of_momentum (pp mm w s En : ℝ) (hpp : 0 < pp) (hmm : 0 < mm) (hw : 0 < w) (hs : 0 < s)
    (eEn : En = √(mm ^ 2 + pp ^ 2)) :
    (w * En / (2 * pp ^ 2 * s ^ 2)) ^ 2 * (1 - pp ^ 2 * s ^ 2 / En ^ 2) = (w / (2 * pp * s ^ 2)) ^ 2 * (1 - s ^ 2 + mm ^ 2 / pp ^ 2) := by
  subst eEn
  field_simp
  rw [Real.sq_sqrt (by positivity)]
  ring

/-- Substituting s² = q²/(4·pp²) in dσ/dΩ and multiplying by π/pp² gives dσ/d(q²) = (4π·w²/q⁴)·[1 + (mm² − q²/4)/pp²]. -/
theorem mott_cross_section_per_squared_momentum_transfer (pp mm w q En : ℝ) (hpp : 0 < pp) (hmm : 0 < mm) (hw : 0 < w) (hq : 0 < q)
    (eEn : En = √(mm ^ 2 + pp ^ 2)) :
    π / pp ^ 2 * (w * En / (2 * pp ^ 2 * (q ^ 2 / (4 * pp ^ 2)))) ^ 2 * (1 - pp ^ 2 / En ^ 2 * q ^ 2 / (4 * pp ^ 2)) = 4 * π * w ^ 2 / q ^ 4 * (1 + (mm ^ 2 - q ^ 2 / 4) / pp ^ 2) := by
  subst eEn
  field_simp
  rw [Real.sq_sqrt (by positivity)]
  ring

end MottScatteringOfADiracParticle
